import Mathlib

/-!
# Precursor coverage on the side wall of a deep via

A precursor adsorbs on the side wall of a deep via in silicon. The coverage θ is the fraction of the N adsorption sites per unit wall area that are occupied. Precursor molecules strike unit wall area at the rate J and stick with probability s at empty sites only. The only loss is first-order desorption with rate constant ν·exp(−E/(kT)), where ν is the prefactor, E the desorption energy per molecule, k the Boltzmann constant and T the wall temperature. J and s do not depend on T.

In the theorems, a = sJ/N, b = ν·exp(−E/(kT)) and t is the time. For the steady coverage, f = J is the flux and w = (νN/s)·exp(−E/(kT)); as a function of temperature it is written with x = T, y = E/k and q = νN/(sJ).
-/

open Real

namespace PrecursorCoverageOnTheSideWall

/-- The coverage θ(t) = a/(a + b) · (1 − exp(−(a + b)t)) satisfies the rate equation dθ/dt = a(1 − θ) − bθ at every time t > 0. -/
theorem transient_coverage_satisfies_rate_equation (a b t : ℝ) (ha : 0 < a) (hb : 0 < b) (ht : 0 < t) :
    deriv (fun t ↦ a / (a + b) * (1 - exp ((-(a + b)) * t))) t = a * (1 - a / (a + b) * (1 - exp ((-(a + b)) * t))) - b * a / (a + b) * (1 - exp ((-(a + b)) * t)) := by
  have hder : HasDerivAt (fun t ↦ a / (a + b) * (1 - exp ((-(a + b)) * t))) _ t :=
    (((hasDerivAt_id' _).const_mul (-(a + b))).exp.const_sub 1).const_mul (a / (a + b))
  rw [hder.deriv]
  field_simp
  ring

/-- At fixed w, the derivative of the steady coverage θ = f/(f + w) with respect to the flux f is θ(1 − θ)/f. -/
theorem deriv_steady_coverage_wrt_flux (f w : ℝ) (hf : 0 < f) (hw : 0 < w) :
    deriv (fun f ↦ f / (f + w)) f = f / (f + w) * (1 - f / (f + w)) / f := by
  have hder : HasDerivAt (fun f ↦ f / (f + w)) _ f :=
    (hasDerivAt_id' _).fun_div ((hasDerivAt_id' _).add_const w) (by positivity)
  rw [hder.deriv]
  field_simp

/-- At fixed q and y, the derivative of the steady coverage θ = 1/(1 + q·exp(−y/x)) with respect to the wall temperature x is −θ(1 − θ)·y/x². -/
theorem deriv_steady_coverage_wrt_temperature (q y x : ℝ) (hq : 0 < q) (hy : 0 < y) (hx : 0 < x) :
    deriv (fun x ↦ 1 / (1 + q * exp ((-y) / x))) x = (-(1 / (1 + q * exp ((-y) / x)))) * (1 - 1 / (1 + q * exp ((-y) / x))) * y / x ^ 2 := by
  have hder : HasDerivAt (fun x ↦ 1 / (1 + q * exp ((-y) / x))) _ x :=
    (hasDerivAt_const _ 1).fun_div ((((hasDerivAt_const _ (-y)).fun_div (hasDerivAt_id' _) (by positivity)).exp.const_mul q).const_add 1) (by positivity)
  rw [hder.deriv]
  field_simp
  ring

end PrecursorCoverageOnTheSideWall
